import Mathlib

/-!
# Local ideality factors of a thin GaAs layer in high injection

A lightly doped GaAs layer of thickness W with two identical interfaces is held at open circuit by uniform, steady light. The quasi-Fermi levels are flat and qV apart, and Boltzmann statistics hold. The electron and hole densities are equal and far exceed the doping, the intrinsic density nᵢ and the Shockley–Read–Hall densities.

The variable v is qV/(kT). The total recombination current density is J = k1·exp(v/2) + k2·exp(v) + k3·exp(3v/2), with k1 = qWnᵢ/(τₙ+τₚ) for bulk defects, k2 = qWBnᵢ² + 2J₀ₛ for radiative and interface recombination, and k3 = qWCₐnᵢ³ for Auger recombination. Here τₙ and τₚ are the defect lifetimes, B and Cₐ the radiative and Auger coefficients, and J₀ₛ the saturation current density of each interface. The local ideality factor is 1/(d ln J/dv).
-/

open Real

namespace LocalIdealityFactorsOfAThin

/-- The local ideality factor of the total recombination current is twice the sum of the defect, radiative-plus-interface and Auger terms, divided by their sum with weights 1, 2 and 3. -/
theorem ideality_factor_of_total_recombination_current (v k1 k2 k3 : ℝ) (hv : 0 < v) (hk1 : 0 < k1) (hk2 : 0 < k2) (hk3 : 0 < k3)
    (hne : deriv (fun v ↦ log (k1 * exp (v / 2) + k2 * exp v + k3 * exp (3 * v / 2))) v ≠ 0) :
    1 / deriv (fun v ↦ log (k1 * exp (v / 2) + k2 * exp v + k3 * exp (3 * v / 2))) v = 2 * (k1 * exp (v / 2) + k2 * exp v + k3 * exp (3 * v / 2)) / (k1 * exp (v / 2) + 2 * k2 * exp v + 3 * k3 * exp (3 * v / 2)) := by
  have hder : HasDerivAt (fun v ↦ log (k1 * exp (v / 2) + k2 * exp v + k3 * exp (3 * v / 2))) _ v :=
    (((((hasDerivAt_id' _).div_const 2).exp.const_mul k1).fun_add ((hasDerivAt_id' _).exp.const_mul k2)).fun_add ((((hasDerivAt_id' _).const_mul 3).div_const 2).exp.const_mul k3)).log (by positivity)
  rw [hder.deriv]
  field_simp

/-- A current consisting only of the bulk-defect term has a local ideality factor of 2. -/
theorem ideality_factor_two_for_defect_current (v k1 : ℝ) (hv : 0 < v) (hk1 : 0 < k1)
    (hne : deriv (fun v ↦ log (k1 * exp (v / 2))) v ≠ 0) :
    1 / deriv (fun v ↦ log (k1 * exp (v / 2))) v = 2 := by
  have hder : HasDerivAt (fun v ↦ log (k1 * exp (v / 2))) _ v :=
    (((hasDerivAt_id' _).div_const 2).exp.const_mul k1).log (by positivity)
  rw [hder.deriv]
  field_simp

/-- A current consisting only of the radiative-plus-interface term has a local ideality factor of 1. -/
theorem ideality_factor_one_for_radiative_and_interface_current (v k2 : ℝ) (hv : 0 < v) (hk2 : 0 < k2) (hne : deriv (fun v ↦ log (k2 * exp v)) v ≠ 0) :
    1 / deriv (fun v ↦ log (k2 * exp v)) v = 1 := by
  have hder : HasDerivAt (fun v ↦ log (k2 * exp v)) _ v :=
    ((hasDerivAt_id' _).exp.const_mul k2).log (by positivity)
  rw [hder.deriv]
  field_simp

/-- A current consisting only of the Auger term has a local ideality factor of 2/3. -/
theorem ideality_factor_two_thirds_for_auger_current (v k3 : ℝ) (hv : 0 < v) (hk3 : 0 < k3)
    (hne : deriv (fun v ↦ log (k3 * exp (3 * v / 2))) v ≠ 0) :
    1 / deriv (fun v ↦ log (k3 * exp (3 * v / 2))) v = 2 / 3 := by
  have hder : HasDerivAt (fun v ↦ log (k3 * exp (3 * v / 2))) _ v :=
    ((((hasDerivAt_id' _).const_mul 3).div_const 2).exp.const_mul k3).log (by positivity)
  rw [hder.deriv]
  field_simp

end LocalIdealityFactorsOfAThin
